import Mathlib

/-!
# Charge density and field in a sheath with two ion species

A planar, steady, collisionless sheath without ionisation contains cold positive ions moving toward the wall and Boltzmann electrons. At its edge the potential Φ, the field and the net charge are zero. The variable x is −Φ/Te, with the electron temperature Te in volts.

In the first theorem the ions are Ar⁺ and O⁺. Here f is the Ar⁺ density divided by the electron density nₑ, both at the edge, and s and q are e·Te/(M·u²) for Ar⁺ and O⁺, with ion mass M and edge speed u. The net charge density rho is in units of e·nₑ, and the field is in units of Te/λ, with λ = √(ε₀·Te/(e·nₑ)).

In the second theorem, one ion species has charge number Z, edge density n, mass M and edge speed u. Th is the electron temperature as an energy, e·Te.
-/

open Real

namespace ChargeDensityAndFieldInA

/-- For x > 0, the derivative of half the squared field with respect to x, with the field written as a function of the potential, equals the net charge density rho. -/
theorem deriv_half_sq_field_eq_net_charge_density (f s q x rho : ℝ) (hf : 0 < f) (hs : 0 < s) (hq : 0 < q) (hx : 0 < x)
    (erho : rho = f / √(1 + 2 * s * x) + (1 - f) / √(1 + 2 * q * x) - exp (-x)) :
    deriv (fun x ↦ f * (√(1 + 2 * s * x) - 1) / s + (1 - f) * (√(1 + 2 * q * x) - 1) / q + exp (-x) - 1) x = rho := by
  subst erho
  have hder : HasDerivAt (fun x ↦ f * (√(1 + 2 * s * x) - 1) / s + (1 - f) * (√(1 + 2 * q * x) - 1) / q + exp (-x) - 1) _ x :=
    (((((((((hasDerivAt_id' _).const_mul (2 * s)).const_add 1).sqrt (by positivity)).sub_const 1).const_mul f).div_const s).fun_add (((((((hasDerivAt_id' _).const_mul (2 * q)).const_add 1).sqrt (by positivity)).sub_const 1).const_mul (1 - f)).div_const q)).fun_add (hasDerivAt_id' _).fun_neg.exp).sub_const 1
  rw [hder.deriv]
  field_simp
  ring

/-- At the sheath edge, the charge density of an ion species, in units of e, falls with x at the rate Z²·n·Th/(M·u²). -/
theorem neg_deriv_ion_charge_density_at_edge (Z n Th M u : ℝ) (hZ : 0 < Z) (hn : 0 < n) (hTh : 0 < Th) (hM : 0 < M) (hu : 0 < u)
    (hne : √(1 + 2 * Z * Th * 0 / (M * u ^ 2)) ≠ 0) :
    -deriv (fun x ↦ Z * n / √(1 + 2 * Z * Th * x / (M * u ^ 2))) 0 = Z ^ 2 * n * Th / (M * u ^ 2) := by
  have hder : HasDerivAt (fun x ↦ Z * n / √(1 + 2 * Z * Th * x / (M * u ^ 2))) _ 0 :=
    (hasDerivAt_const _ (Z * n)).fun_div (((((hasDerivAt_id' _).const_mul (2 * Z * Th)).div_const (M * u ^ 2)).const_add 1).sqrt (by positivity)) (by positivity)
  rw [hder.deriv]
  simp
  ring

end ChargeDensityAndFieldInA
